import Mathlib

/-!
# Electromigration stress at a diffusivity step in a confined metal line

A current drives atoms along +x in a confined, initially stress-free metal line. The stress σ (positive in tension) obeys Korhonen's equation ∂σ/∂t = ∂/∂x[κ(∂σ/∂x+g)], where g is the electromigration force per atom divided by the atomic volume. The stress diffusivity κ equals k1 upstream (x<0) and k2 downstream (x>0). Stress and atomic flux are continuous at the junction x=0.

In an infinite line, σ = amp·√t·ierfc(|x|/(2√(κt))), where ierfc is the integrated complementary error function.

A finite line has blocking ends at x=−La and x=Lb. Zero flux there requires ∂σ/∂x=−g, which becomes the slope −g/p after Laplace transformation in time with variable p. The comments abbreviate m₁=√(p/k1), m₂=√(p/k2), θ₁=m₁·La, θ₂=m₂·Lb, and write the transformed junction stress as

ŝ = (g/(√p)³)·[k2(1−sech θ₂) − k1(1−sech θ₁)]/(√k1·tanh θ₁ + √k2·tanh θ₂).

The parameters k1, k2, g, p, La and Lb are positive.
-/

open Real

namespace ElectromigrationStressAtADiffusivityStep

/-- The expression 2g(k2 − k1)/(√k1 + √k2) for the stress amplitude of the infinite line equals amp = 2g(√k2 − √k1). -/
theorem stress_amplitude_two_forms_agree (k1 k2 g amp : ℝ) (hk1 : 0 < k1) (hk2 : 0 < k2) (hg : 0 < g)
    (eamp : amp = 2 * g * (√k2 - √k1)) :
    2 * g * (k2 - k1) / (√k1 + √k2) = amp := by
  subst eamp
  grind

/-- The Laplace-transformed upstream stress profile [ŝ·cosh(m₁(La + x)) − g/(p·m₁)·sinh(m₁x)]/cosh θ₁ has the x-derivative −g/p at x = −La, as the blocking end requires. -/
theorem transformed_stress_slope_at_upstream_blocking_end (k1 k2 g p La Lb : ℝ) (hk1 : 0 < k1) (hk2 : 0 < k2) (hg : 0 < g) (hp : 0 < p)
    (hLa : 0 < La) (hLb : 0 < Lb) :
    deriv (fun x ↦ (g / (√p) ^ 3 * (k2 * (1 - 1 / cosh (√(p / k2) * Lb)) - k1 * (1 - 1 / cosh (√(p / k1) * La))) / (√k1 * tanh (√(p / k1) * La) + √k2 * tanh (√(p / k2) * Lb)) * cosh (√(p / k1) * (La + x)) - g / (p * √(p / k1)) * sinh (√(p / k1) * x)) / cosh (√(p / k1) * La)) (-La) = (-g) / p := by
  have hder : HasDerivAt (fun x ↦ (g / (√p) ^ 3 * (k2 * (1 - 1 / cosh (√(p / k2) * Lb)) - k1 * (1 - 1 / cosh (√(p / k1) * La))) / (√k1 * tanh (√(p / k1) * La) + √k2 * tanh (√(p / k2) * Lb)) * cosh (√(p / k1) * (La + x)) - g / (p * √(p / k1)) * sinh (√(p / k1) * x)) / cosh (√(p / k1) * La)) _ (-La) :=
    (((((hasDerivAt_id' _).const_add La).const_mul (√(p / k1))).cosh.const_mul (g / (√p) ^ 3 * (k2 * (1 - 1 / cosh (√(p / k2) * Lb)) - k1 * (1 - 1 / cosh (√(p / k1) * La))) / (√k1 * tanh (√(p / k1) * La) + √k2 * tanh (√(p / k2) * Lb)))).fun_sub (((hasDerivAt_id' _).const_mul (√(p / k1))).sinh.const_mul (g / (p * √(p / k1))))).div_const (cosh (√(p / k1) * La))
  rw [hder.deriv]
  simp only [Real.sinh_eq, Real.cosh_eq, Real.tanh_eq_sinh_div_cosh]
  field_simp
  ring

/-- The Laplace-transformed downstream stress profile [ŝ·cosh(m₂(Lb − x)) − g/(p·m₂)·sinh(m₂x)]/cosh θ₂ has the x-derivative −g/p at x = Lb, as the blocking end requires. -/
theorem transformed_stress_slope_at_downstream_blocking_end (k1 k2 g p La Lb : ℝ) (hk1 : 0 < k1) (hk2 : 0 < k2) (hg : 0 < g) (hp : 0 < p)
    (hLa : 0 < La) (hLb : 0 < Lb) :
    deriv (fun x ↦ (g / (√p) ^ 3 * (k2 * (1 - 1 / cosh (√(p / k2) * Lb)) - k1 * (1 - 1 / cosh (√(p / k1) * La))) / (√k1 * tanh (√(p / k1) * La) + √k2 * tanh (√(p / k2) * Lb)) * cosh (√(p / k2) * (Lb - x)) - g / (p * √(p / k2)) * sinh (√(p / k2) * x)) / cosh (√(p / k2) * Lb)) Lb = (-g) / p := by
  have hder : HasDerivAt (fun x ↦ (g / (√p) ^ 3 * (k2 * (1 - 1 / cosh (√(p / k2) * Lb)) - k1 * (1 - 1 / cosh (√(p / k1) * La))) / (√k1 * tanh (√(p / k1) * La) + √k2 * tanh (√(p / k2) * Lb)) * cosh (√(p / k2) * (Lb - x)) - g / (p * √(p / k2)) * sinh (√(p / k2) * x)) / cosh (√(p / k2) * Lb)) _ Lb :=
    (((((hasDerivAt_id' _).const_sub Lb).const_mul (√(p / k2))).cosh.const_mul (g / (√p) ^ 3 * (k2 * (1 - 1 / cosh (√(p / k2) * Lb)) - k1 * (1 - 1 / cosh (√(p / k1) * La))) / (√k1 * tanh (√(p / k1) * La) + √k2 * tanh (√(p / k2) * Lb)))).fun_sub (((hasDerivAt_id' _).const_mul (√(p / k2))).sinh.const_mul (g / (p * √(p / k2))))).div_const (cosh (√(p / k2) * Lb))
  rw [hder.deriv]
  simp only [Real.sinh_eq, Real.cosh_eq, Real.tanh_eq_sinh_div_cosh]
  field_simp
  ring

end ElectromigrationStressAtADiffusivityStep
